import Mathlib

/-!
# Derivatives of the integrated dose law for Kisliuk precursor-mediated uptake

HF at constant flux F reacts irreversibly with a hydroxylated Al₂O₃ surface having N equivalent sites per unit area, one molecule per site. In the theorems, x is the coverage θ (fraction of filled sites, physically 0 ≤ x < 1), k is the Kisliuk parameter K, and log is the natural logarithm. For a mobile precursor, k is the chance per visit that its walk ends at a filled site, divided by that chance at an empty site.

The premises are the sticking probability S = S₀(1 − x)/(1 − x + kx), with initial value S₀, and the site balance N dx/dt = SF. Starting from an empty surface, the reduced dose D = S₀Ft/N after time t is D = (1 − k)x − k log(1 − x) = x + k g(x), where g(x) = −log(1 − x) − x. The theorems differentiate these expressions with respect to x.
-/

open Real

namespace DerivativesOfTheIntegratedDoseLaw

/-- For x > 0, x ≠ 1 and k > 0, the derivative of the reduced dose (1 − k)x − k log(1 − x) with respect to the coverage x is (1 − x + kx)/(1 − x), the Kisliuk expression for S₀/S. -/
theorem deriv_reduced_dose_eq_inverse_relative_sticking (x k : ℝ) (hx : 0 < x) (hk : 0 < k) (hne : 1 - x ≠ 0) :
    deriv (fun x ↦ (1 - k) * x - k * log (1 - x)) x = (1 - x + k * x) / (1 - x) := by
  have hder : HasDerivAt (fun x ↦ (1 - k) * x - k * log (1 - x)) _ x :=
    ((hasDerivAt_id' _).const_mul (1 - k)).fun_sub ((((hasDerivAt_id' _).const_sub 1).log hne).const_mul k)
  rw [hder.deriv]
  field_simp
  ring

/-- For x > 0 and x ≠ 1, the derivative of g(x) = −log(1 − x) − x with respect to the coverage x is x/(1 − x), the ratio of filled to empty sites. -/
theorem deriv_dose_term_g_eq_filled_to_empty_ratio (x : ℝ) (hx : 0 < x) (hne : 1 - x ≠ 0) :
    deriv (fun x ↦ (-log (1 - x)) - x) x = x / (1 - x) := by
  have hder : HasDerivAt (fun x ↦ (-log (1 - x)) - x) _ x :=
    (((hasDerivAt_id' _).const_sub 1).log hne).fun_neg.fun_sub (hasDerivAt_id' _)
  rw [hder.deriv]
  field_simp
  ring

/-- For x > 0, x ≠ 1 and k > 0, the reduced dose written as x + k g(x) has derivative 1 + kx/(1 − x) with respect to the coverage x. -/
theorem deriv_reduced_dose_eq_one_add_k_mul_filled_to_empty_ratio (x k : ℝ) (hx : 0 < x) (hk : 0 < k) (hne : 1 - x ≠ 0) :
    deriv (fun x ↦ x + k * ((-log (1 - x)) - x)) x = 1 + k * x / (1 - x) := by
  have hder : HasDerivAt (fun x ↦ x + k * ((-log (1 - x)) - x)) _ x :=
    (hasDerivAt_id' _).fun_add (((((hasDerivAt_id' _).const_sub 1).log hne).fun_neg.fun_sub (hasDerivAt_id' _)).const_mul k)
  rw [hder.deriv]
  field_simp
  ring

end DerivativesOfTheIntegratedDoseLaw
